import Mathlib

/-!
# Rydberg–Klein–Rees inversion: turning-point derivatives and quadratic vibrational energies

The Rydberg–Klein–Rees inversion recovers a diatomic molecule's single-well potential from its vibrational energies and rotational constants, assuming first-order WKB quantisation.

In the turning-point theorems, ra and rb are the inner and outer turning points at a given energy, p = (rb − ra)/2 is the well's half-width, and q = (1/ra − 1/rb)/2. The derivatives of p and q with respect to energy are k and w. The variable t is an energy increment, along which p and q are continued linearly.

In the vibrational-energy theorems, p and q are instead the positive coefficients of G(x) = p·x − q·x², the energy above the well's bottom. Here x = v + 1/2, with v the vibrational quantum number treated as continuous, and s² is the difference between v and a lower quantum number.
-/

open Real

namespace RydbergKleinReesInversionTurningPoint

/-- When p and q vary as p + k·t and q + w·t, the inner turning point ra = √(p² + p/q) − p has derivative −2·ra²·(rb²·w − k)/(rb² − ra²) with respect to the energy increment t at t = 0. -/
theorem inner_turning_point_energy_derivative (p q k w ra rb : ℝ) (hp : 0 < p) (hq : 0 < q) (hk : 0 < k) (hw : 0 < w)
    (hne : q + w * 0 ≠ 0) (hne1 : rb ^ 2 - ra ^ 2 ≠ 0) (era : ra = √(p ^ 2 + p / q) - p)
    (erb : rb = √(p ^ 2 + p / q) + p) :
    deriv (fun t ↦ √((p + k * t) ^ 2 + (p + k * t) / (q + w * t)) - (p + k * t)) 0 = (-2) * ra ^ 2 * (rb ^ 2 * w - k) / (rb ^ 2 - ra ^ 2) := by
  subst erb era
  have hder : HasDerivAt (fun t ↦ √((p + k * t) ^ 2 + (p + k * t) / (q + w * t)) - (p + k * t)) _ 0 :=
    ((((((hasDerivAt_id' _).const_mul k).const_add p).fun_pow 2).fun_add ((((hasDerivAt_id' _).const_mul k).const_add p).fun_div (((hasDerivAt_id' _).const_mul w).const_add q) (by positivity))).sqrt (by positivity)).fun_sub (((hasDerivAt_id' _).const_mul k).const_add p)
  rw [hder.deriv]
  grind

/-- When p and q vary as p + k·t and q + w·t, the outer turning point rb = √(p² + p/q) + p has derivative 2·rb²·(k − ra²·w)/(rb² − ra²) with respect to the energy increment t at t = 0. -/
theorem outer_turning_point_energy_derivative (p q k w ra rb : ℝ) (hp : 0 < p) (hq : 0 < q) (hk : 0 < k) (hw : 0 < w)
    (hne : q + w * 0 ≠ 0) (hne1 : rb ^ 2 - ra ^ 2 ≠ 0) (era : ra = √(p ^ 2 + p / q) - p)
    (erb : rb = √(p ^ 2 + p / q) + p) :
    deriv (fun t ↦ √((p + k * t) ^ 2 + (p + k * t) / (q + w * t)) + (p + k * t)) 0 = 2 * rb ^ 2 * (k - ra ^ 2 * w) / (rb ^ 2 - ra ^ 2) := by
  subst erb era
  have hder : HasDerivAt (fun t ↦ √((p + k * t) ^ 2 + (p + k * t) / (q + w * t)) + (p + k * t)) _ 0 :=
    ((((((hasDerivAt_id' _).const_mul k).const_add p).fun_pow 2).fun_add ((((hasDerivAt_id' _).const_mul k).const_add p).fun_div (((hasDerivAt_id' _).const_mul w).const_add q) (by positivity))).sqrt (by positivity)).fun_add (((hasDerivAt_id' _).const_mul k).const_add p)
  rw [hder.deriv]
  grind

/-- The quadratic vibrational energy G(x) = p·x − q·x² equals p²/(4q) minus q times the square of p/(2q) − x. -/
theorem vibrational_energy_completed_square (x p q : ℝ) (hx : 0 < x) (hp : 0 < p) (hq : 0 < q) :
    p * x - q * x ^ 2 = p ^ 2 / (4 * q) - q * (p / (2 * q) - x) ^ 2 := by
  field_simp
  ring

/-- For the quadratic vibrational energy, the difference G(x) − G(x − s²) factors as s²·(p − q·(2x − s²)). -/
theorem vibrational_energy_difference_factorisation (x s p q : ℝ) (hx : 0 < x) (hs : 0 < s) (hp : 0 < p) (hq : 0 < q) :
    p * x - q * x ^ 2 - (p * (x - s ^ 2) - q * (x - s ^ 2) ^ 2) = s ^ 2 * (p - q * (2 * x - s ^ 2)) := by
  ring

end RydbergKleinReesInversionTurningPoint
